import Mathlib

/-!
# Short-circuit time and absorbed energy of a SiC MOSFET at doubled power

A 4H-SiC MOSFET is switched on while shorted across a supply. Constant power per area p enters evenly at the front surface of the die, which is treated as infinitely deep, with constant thermal conductivity K, density r and specific heat w. Tc is the critical temperature rise of the front surface, and tlaw is the time the surface takes to reach it at power per area p. The formula tlaw = π·K·r·w·Tc²/(4·p²), which follows from the heat equation, is taken as a premise. The energy absorbed per area by then is p·tlaw.
-/

open Real

namespace ShortCircuitTimeAndAbsorbedEnergy

/-- At twice the power per area, the time given by the formula for the surface to reach the same critical temperature rise is one quarter of tlaw. -/
theorem critical_time_quartered_at_doubled_power (K r w p Tc tlaw : ℝ) (hK : 0 < K) (hr : 0 < r) (hw : 0 < w) (hp : 0 < p) (hTc : 0 < Tc)
    (etlaw : tlaw = π * K * r * w * Tc ^ 2 / (4 * p ^ 2)) :
    π * K * r * w * Tc ^ 2 / (4 * (2 * p) ^ 2) = tlaw / 4 := by
  subst etlaw
  ring

/-- At twice the power per area, the energy per area absorbed by the time the surface reaches the same critical temperature rise is half of p·tlaw. -/
theorem absorbed_energy_halved_at_doubled_power (K r w p Tc tlaw : ℝ) (hK : 0 < K) (hr : 0 < r) (hw : 0 < w) (hp : 0 < p) (hTc : 0 < Tc)
    (etlaw : tlaw = π * K * r * w * Tc ^ 2 / (4 * p ^ 2)) :
    2 * p * (π * K * r * w * Tc ^ 2 / (4 * (2 * p) ^ 2)) = p * tlaw / 2 := by
  subst etlaw
  ring

end ShortCircuitTimeAndAbsorbedEnergy
